import Mathlib

/-!
# Excess atoms in a film grown by biased plasma atomic layer deposition

In a model of hafnium nitride growth by plasma-enhanced atomic layer deposition, ions implant excess atoms into a surface layer of thickness d and site density n, and their thermal spikes release some again. The number x of excess atoms per site is uniform in this layer. On average each ion creates Yi excess atoms and releases Yr·x. During a plasma step with ion flux J, dx/dt = lam·(Yi − Yr·x), where lam = J/(n·d). The time since the step began is tt, and x0 is the initial value of x.

Before each plasma step, of duration t_p, a thickness g free of excess atoms is added and an equal thickness is buried. The buried fraction of the layer is de = g/d, and rh = n·g/(J·t_p) is the number of atoms deposited per incident ion. The comments abbreviate de·Yr/rh as u.
-/

open Real

namespace ExcessAtomsInAFilmGrown

/-- For positive parameters and time tt, the excess-atom fraction x = Yi/Yr + (x0 − Yi/Yr)·exp(−lam·Yr·tt) satisfies the balance of implantation and release: its derivative with respect to tt equals lam·(Yi − Yr·x). -/
theorem exponential_relaxation_solves_excess_atom_balance (Yi Yr tt x0 lam : ℝ) (hYi : 0 < Yi) (hYr : 0 < Yr) (htt : 0 < tt) (hx0 : 0 < x0)
    (hlam : 0 < lam) :
    deriv (fun tt ↦ Yi / Yr + (x0 - Yi / Yr) * exp ((-lam) * Yr * tt)) tt = lam * (Yi - Yr * (Yi / Yr + (x0 - Yi / Yr) * exp ((-lam) * Yr * tt))) := by
  have hder : HasDerivAt (fun tt ↦ Yi / Yr + (x0 - Yi / Yr) * exp ((-lam) * Yr * tt)) _ tt :=
    (((hasDerivAt_id' _).const_mul ((-lam) * Yr)).exp.const_mul (x0 - Yi / Yr)).const_add (Yi / Yr)
  rw [hder.deriv]
  field_simp
  ring

/-- For positive parameters and nonzero denominators, two expressions for the excess-atom fraction buried in the periodic state are equal: (Yi/Yr)·(exp(u) − 1)/(exp(u) − 1 + de) = Yi/(Yr + rh·u/(exp(u) − 1)), where u = de·Yr/rh. -/
theorem two_forms_of_periodic_buried_fraction_agree (rh Yi Yr de : ℝ) (hrh : 0 < rh) (hYi : 0 < Yi) (hYr : 0 < Yr) (hde : 0 < de)
    (hne : exp (de * Yr / rh) - 1 + de ≠ 0)
    (hne1 : Yr + rh * (de * Yr / rh) / (exp (de * Yr / rh) - 1) ≠ 0)
    (hne2 : exp (de * Yr / rh) - 1 ≠ 0) :
    Yi / Yr * (exp (de * Yr / rh) - 1) / (exp (de * Yr / rh) - 1 + de) = Yi / (Yr + rh * (de * Yr / rh) / (exp (de * Yr / rh) - 1)) := by
  grind

end ExcessAtomsInAFilmGrown
